import Mathlib

/-!
# Length of a bowed partial dislocation between two pins

A partial dislocation glides in a plane and is held at two fixed pins. Between them it bows out into a circular arc. The symbol ls is the straight-line distance between the pins, and th is the angle in radians between the arc and the chord at each pin. The arc then has the length ls·th/sin th. The theorems concern the change of this length with th while ls stays fixed. Both assume th > 0; the one on the length also assumes ls > 0 and sin th ≠ 0.
-/

open Real

namespace LengthOfABowedPartialDislocation

/-- At fixed pin distance, the derivative of the arc length ls·th/sin th with respect to the pin angle th is ls·(sin th − th·cos th)/sin² th. -/
theorem deriv_arc_length_wrt_pin_angle (th ls : ℝ) (hth : 0 < th) (hls : 0 < ls) (hne : sin th ≠ 0) (hne1 : (sin th) ^ 2 ≠ 0) :
    deriv (fun th ↦ ls * th / sin th) th = ls * (sin th - th * cos th) / (sin th) ^ 2 := by
  have hder : HasDerivAt (fun th ↦ ls * th / sin th) _ th :=
    ((hasDerivAt_id' _).const_mul ls).fun_div (hasDerivAt_id' _).sin hne
  rw [hder.deriv]
  ring

/-- The bracket sin th − th·cos th from the derivative of the arc length has itself the derivative th·sin th with respect to the pin angle. -/
theorem deriv_arc_length_slope_bracket (th : ℝ) (hth : 0 < th) :
    deriv (fun th ↦ sin th - th * cos th) th = th * sin th := by
  have hder : HasDerivAt (fun th ↦ sin th - th * cos th) _ th :=
    (hasDerivAt_id' _).sin.fun_sub ((hasDerivAt_id' _).fun_mul (hasDerivAt_id' _).cos)
  rw [hder.deriv]
  ring

end LengthOfABowedPartialDislocation
